import Mathlib

/-!
# Dislocation below a free surface: the screw image force and the edge strains near the core

A straight dislocation runs along z through (x, y) = (0, −h), at depth h in an isotropic elastic half-space y < 0 with a free surface. G is the shear modulus, n Poisson's ratio.

In the screw theorems, b is the Burgers vector's screw component. The displacement along z is taken as b/(2π)·arctan((y+h)/x). The image at (0, h) has strength −b, and sxz1 is its shear stress σ_xz. The Peach–Koehler force per length toward the surface is −b·σ_xz.

In the edge theorems, b is the edge component's length, r the distance from the line, al the polar angle from that component, and Dd = G·b/(2π(1−n)). Near the core, the displacements are taken as those in an infinite body: radial ur = −(1−2n)·Dd/(2G)·sin(al)·ln(r) + (1−n)·Dd/G·al·cos(al), and tangential u_α = (1−2n)·Dd/(2G)·cos(al)·(1−ln(r)) − (1−n)·Dd/G·(al·sin(al)+cos(al)).
-/

open Real

namespace DislocationBelowAFreeSurfaceThe

/-- On the surface y = 0, for x > 0, the y-derivatives of the displacements of the screw dislocation and of its image are equal and opposite. -/
theorem screw_and_image_shear_strains_opposite_on_surface (h b x : ℝ) (hh : 0 < h) (hb : 0 < b) (hx : 0 < x) :
    deriv (fun y ↦ b / (2 * π) * arctan ((y + h) / x)) 0 = -deriv (fun y ↦ (-b) / (2 * π) * arctan ((y - h) / x)) 0 := by
  have hder1 : HasDerivAt (fun y ↦ b / (2 * π) * arctan ((y + h) / x)) _ 0 :=
    (((hasDerivAt_id' _).add_const h).div_const x).arctan.const_mul (b / (2 * π))
  have hder2 : HasDerivAt (fun y ↦ (-b) / (2 * π) * arctan ((y - h) / x)) _ 0 :=
    (((hasDerivAt_id' _).sub_const h).div_const x).arctan.const_mul ((-b) / (2 * π))
  rw [hder1.deriv, hder2.deriv]
  ring

/-- For x > 0, G times the x-derivative of the image screw's displacement equals the shear stress sxz1 = G·b·(y−h)/(2π(x²+(y−h)²)). -/
theorem image_screw_shear_stress_from_displacement (y h G b x sxz1 : ℝ) (hh : 0 < h) (hG : 0 < G) (hb : 0 < b) (hx : 0 < x)
    (hne : 2 * π * (x ^ 2 + (y - h) ^ 2) ≠ 0)
    (esxz1 : sxz1 = G * b * (y - h) / (2 * π * (x ^ 2 + (y - h) ^ 2))) :
    G * deriv (fun x ↦ (-b) / (2 * π) * arctan ((y - h) / x)) x = sxz1 := by
  subst esxz1
  have hder : HasDerivAt (fun x ↦ (-b) / (2 * π) * arctan ((y - h) / x)) _ x :=
    ((hasDerivAt_const _ (y - h)).fun_div (hasDerivAt_id' _) (by positivity)).arctan.const_mul ((-b) / (2 * π))
  rw [hder.deriv]
  field_simp
  ring

/-- The expression for the image screw's stress σ_xz, evaluated at the line (0, −h) and multiplied by −b, gives the force per length G·b²/(4πh) toward the surface. -/
theorem screw_image_force_at_line (h G b : ℝ) (hh : 0 < h) (hG : 0 < G) (hb : 0 < b)
    (hne : 2 * π * (0 ^ 2 + ((-h) - h) ^ 2) ≠ 0) :
    (-b) * (G * b * ((-h) - h) / (2 * π * (0 ^ 2 + ((-h) - h) ^ 2))) = G * b ^ 2 / (4 * π * h) := by
  field_simp
  ring

/-- For al > 0, the radial strain ∂ur/∂r of the edge displacement field equals −(1−2n)·Dd·sin(al)/(2G·r). -/
theorem edge_radial_strain_from_displacement (G b r al n Dd : ℝ) (hG : 0 < G) (hb : 0 < b) (hr : 0 < r) (hal : 0 < al) (hn : 0 < n)
    (hne : 2 * π * (1 - n) ≠ 0) (eDd : Dd = G * b / (2 * π * (1 - n))) :
    deriv (fun r ↦ (-(1 - 2 * n)) * (G * b / (2 * π * (1 - n))) / (2 * G) * sin al * log r + (1 - n) * (G * b / (2 * π * (1 - n))) / G * al * cos al) r = (-(1 - 2 * n)) * Dd * sin al / (2 * G * r) := by
  subst eDd
  have hder : HasDerivAt (fun r ↦ (-(1 - 2 * n)) * (G * b / (2 * π * (1 - n))) / (2 * G) * sin al * log r + (1 - n) * (G * b / (2 * π * (1 - n))) / G * al * cos al) _ r :=
    (((hasDerivAt_id' _).log (by positivity)).const_mul ((-(1 - 2 * n)) * (G * b / (2 * π * (1 - n))) / (2 * G) * sin al)).add_const ((1 - n) * (G * b / (2 * π * (1 - n))) / G * al * cos al)
  rw [hder.deriv]
  ring

/-- For al > 0, the hoop strain (ur + ∂u_α/∂al)/r of the edge displacement field equals −(1−2n)·Dd·sin(al)/(2G·r). -/
theorem edge_hoop_strain_from_displacement (G b r al n Dd ur : ℝ) (hG : 0 < G) (hb : 0 < b) (hr : 0 < r) (hal : 0 < al) (hn : 0 < n)
    (hne : 2 * π * (1 - n) ≠ 0) (eDd : Dd = G * b / (2 * π * (1 - n)))
    (eur : ur = (-(1 - 2 * n)) * Dd / (2 * G) * sin al * log r + (1 - n) * Dd / G * al * cos al) :
    (ur + deriv (fun al ↦ (1 - 2 * n) * (G * b / (2 * π * (1 - n))) / (2 * G) * cos al * (1 - log r) - (1 - n) * (G * b / (2 * π * (1 - n))) / G * (al * sin al + cos al)) al) / r = (-(1 - 2 * n)) * Dd * sin al / (2 * G * r) := by
  subst eur eDd
  have hder : HasDerivAt (fun al ↦ (1 - 2 * n) * (G * b / (2 * π * (1 - n))) / (2 * G) * cos al * (1 - log r) - (1 - n) * (G * b / (2 * π * (1 - n))) / G * (al * sin al + cos al)) _ al :=
    (((hasDerivAt_id' _).cos.const_mul ((1 - 2 * n) * (G * b / (2 * π * (1 - n))) / (2 * G))).mul_const (1 - log r)).fun_sub ((((hasDerivAt_id' _).fun_mul (hasDerivAt_id' _).sin).fun_add (hasDerivAt_id' _).cos).const_mul ((1 - n) * (G * b / (2 * π * (1 - n))) / G))
  rw [hder.deriv]
  ring

end DislocationBelowAFreeSurfaceThe
